import Mathlib

/-!
# Photon current in the Kompaneets equation for three spectra

An isotropic, homogeneous photon gas interacts only by Compton scattering with non-relativistic Maxwellian electrons at temperature Tₑ, with hν ≪ mₑc². Its occupation number n depends on the scaled frequency x = hν/(k_B Tₑ) and the scaled scattering time y, and is taken to obey the Kompaneets equation ∂n/∂y = x⁻² ∂J/∂x. Here J = x⁴(∂n/∂x + n + n²) is the photon current towards low x.

The theorems concern three spectra n. The first, nB = 1/(exp(x + m) − 1), is the Bose–Einstein spectrum; m is dimensionless, and the chemical potential is −m k_B Tₑ. The second, g = exp(−2x), is a particular example spectrum. The third, b/x², is a low-frequency form with amplitude b > 0. All derivatives in the theorems are with respect to x.
-/

open Real

namespace PhotonCurrentInTheKompaneetsEquation

/-- For x > 0 and m > 0, the Bose–Einstein occupation number nB = 1/(exp(x + m) − 1) has derivative −nB(1 + nB) with respect to x, which is the condition for zero photon current. -/
theorem bose_einstein_spectrum_derivative (x m nB : ℝ) (hx : 0 < x) (hm : 0 < m) (hne : exp (x + m) - 1 ≠ 0)
    (enB : nB = 1 / (exp (x + m) - 1)) :
    deriv (fun x ↦ 1 / (exp (x + m) - 1)) x = (-nB) * (1 + nB) := by
  subst enB
  have hder : HasDerivAt (fun x ↦ 1 / (exp (x + m) - 1)) _ x :=
    (hasDerivAt_const _ 1).fun_div (((hasDerivAt_id' _).add_const m).exp.sub_const 1) hne
  rw [hder.deriv]
  field_simp
  ring

/-- For the particular spectrum g = exp(−2x) and x > 0, the photon current J equals x⁴g(1 + g) dφ/dx, where φ = x − ln((1 + g)/g). -/
theorem current_of_exponential_spectrum_in_gradient_form (x g J : ℝ) (hx : 0 < x) (eg : g = exp ((-2) * x))
    (eJ : J = x ^ 4 * (deriv (fun x ↦ exp ((-2) * x)) x + g + g ^ 2)) :
    J = x ^ 4 * g * (1 + g) * deriv (fun x ↦ x - log ((1 + exp ((-2) * x)) / exp ((-2) * x))) x := by
  subst eJ eg
  have hder1 : HasDerivAt (fun x ↦ exp ((-2) * x)) _ x :=
    ((hasDerivAt_id' _).const_mul (-2)).exp
  have hder2 : HasDerivAt (fun x ↦ x - log ((1 + exp ((-2) * x)) / exp ((-2) * x))) _ x :=
    (hasDerivAt_id' _).fun_sub (((((hasDerivAt_id' _).const_mul (-2)).exp.const_add 1).fun_div ((hasDerivAt_id' _).const_mul (-2)).exp (by positivity)).log (by positivity))
  rw [hder1.deriv, hder2.deriv]
  field_simp
  ring

/-- For the spectrum n = b/x² with b > 0 and x > 0, the photon current x⁴(dn/dx + n + n²) equals b² − 2bx + bx². -/
theorem current_of_inverse_square_spectrum (x b : ℝ) (hx : 0 < x) (hb : 0 < b) :
    x ^ 4 * (deriv (fun x ↦ b / x ^ 2) x + b / x ^ 2 + b ^ 2 / x ^ 4) = b ^ 2 - 2 * b * x + b * x ^ 2 := by
  have hder : HasDerivAt (fun x ↦ b / x ^ 2) _ x :=
    (hasDerivAt_const _ b).fun_div ((hasDerivAt_id' _).fun_pow 2) (by positivity)
  rw [hder.deriv]
  field_simp
  ring

end PhotonCurrentInTheKompaneetsEquation
